import Mathlib

/-!
# Arsenic doping of silicon with Fermi-level feedback

Silicon is doped with arsenic at fixed temperature, in equilibrium with a gas of arsenic activity a. The arsenic, of concentration C, is dilute, substitutional and singly ionised, and there are no other dopants or charged defects. Carriers are nondegenerate, and the intrinsic carrier concentration nᵢ does not depend on doping. With electron concentration n, the hole concentration is nᵢ²/n, and charge neutrality reads C = n − nᵢ²/n. Mass action gives C·n = Cᵢ·nᵢ, where Cᵢ, proportional to a, is the arsenic concentration the same gas would produce if n stayed at nᵢ.

In the theorems, x = Cᵢ/nᵢ and log is the natural logarithm. The doping law is C/nᵢ = x/√(1 + x), with n/nᵢ = √(1 + x). Since x is proportional to a, the local order in activity, d ln C/d ln a, is x times the derivative of ln(C/nᵢ) with respect to x.
-/

open Real

namespace ArsenicDopingOfSiliconWithFermi

/-- For x > 0, the electron concentration √(1 + x) minus the hole concentration 1/√(1 + x) equals the arsenic concentration x/√(1 + x) of the doping law, all in units of nᵢ. -/
theorem doping_law_satisfies_charge_neutrality (x : ℝ) (hx : 0 < x) :
    √(1 + x) - 1 / √(1 + x) = x / √(1 + x) := by
  field_simp
  rw [Real.sq_sqrt (by positivity)]
  ring

/-- For x > 0, the doping law C/nᵢ = x/√(1 + x) has the local order in activity x · d ln(C/nᵢ)/dx = (2 + x)/(2(1 + x)). -/
theorem local_order_in_activity_of_doping_law (x : ℝ) (hx : 0 < x) :
    x * deriv (fun x ↦ log (x / √(1 + x))) x = (2 + x) / (2 * (1 + x)) := by
  have hder : HasDerivAt (fun x ↦ log (x / √(1 + x))) _ x :=
    ((hasDerivAt_id' _).fun_div (((hasDerivAt_id' _).const_add 1).sqrt (by positivity)) (by positivity)).log (by positivity)
  rw [hder.deriv]
  field_simp
  rw [Real.sq_sqrt (by positivity)]
  ring

end ArsenicDopingOfSiliconWithFermi
